import Mathlib

/-!
# Coulomb and exchange integrals of a 1s2s configuration with hydrogenic orbitals

Two electrons, as in Li⁺, occupy orthonormal model orbitals with radial parts R₁ = 2ζ^(3/2)·exp(−ζr) (1s) and R₂ = N(1 − κr/3)·exp(−ηr) (2s), where ζ, η > 0, κ = ζ + η and N normalises R₂. With D = ζ² − ζη + η², their Coulomb and exchange integrals in Hartree atomic units are

J₁₂ = η(ζ² − 2ζη + 3η²)/(2D) − η⁵(5ζ + 3η)/(2Dκ³),
K₁₂ = 4ζ³η⁵/(Dκ⁵).

These closed forms are taken as given. The theorems simplify them for η = ζ/2, where R₂ is the hydrogenic 2s orbital with the same effective charge ζ as the 1s orbital. The variable ze is the 1s exponent ζ, so ze / 2 is η and ze + ze / 2 is κ. The hypotheses say that ze is positive and the denominators are nonzero.
-/

open Real

namespace CoulombAndExchangeIntegralsOfA

/-- For η = ζ/2, the closed form of the 1s–2s Coulomb integral J₁₂ equals 17ζ/81. -/
theorem coulomb_integral_1s2s_at_half_exponent (ze : ℝ) (hze : 0 < ze) (hne : 2 * (ze ^ 2 - ze * (ze / 2) + (ze / 2) ^ 2) ≠ 0)
    (hne1 : 2 * (ze ^ 2 - ze * (ze / 2) + (ze / 2) ^ 2) * (ze + ze / 2) ^ 3 ≠ 0) :
    ze / 2 * (ze ^ 2 - 2 * ze * (ze / 2) + 3 * (ze / 2) ^ 2) / (2 * (ze ^ 2 - ze * (ze / 2) + (ze / 2) ^ 2)) - (ze / 2) ^ 5 * (5 * ze + 3 * (ze / 2)) / (2 * (ze ^ 2 - ze * (ze / 2) + (ze / 2) ^ 2) * (ze + ze / 2) ^ 3) = 17 * ze / 81 := by
  field_simp
  ring

/-- For η = ζ/2, the closed form of the 1s–2s exchange integral K₁₂ equals 16ζ/729. -/
theorem exchange_integral_1s2s_at_half_exponent (ze : ℝ) (hze : 0 < ze)
    (hne : (ze ^ 2 - ze * (ze / 2) + (ze / 2) ^ 2) * (ze + ze / 2) ^ 5 ≠ 0) :
    4 * ze ^ 3 * (ze / 2) ^ 5 / ((ze ^ 2 - ze * (ze / 2) + (ze / 2) ^ 2) * (ze + ze / 2) ^ 5) = 16 * ze / 729 := by
  field_simp
  ring

end CoulombAndExchangeIntegralsOfA
